import Mathlib

/-!
# Strain and polarisation in an N-face GaN layer

A GaN layer grows coherently along z with its N-face up. In the model, each bilayer is a cell with a nitrogen plane of negative charge and, above it, a cation plane of equal positive charge. Strain changes the area per ion and the cell height, while the ion charge and the distance between the planes stay fixed.

u1 is the in-plane strain and u3 the strain along z, both relative to relaxed GaN. The elastic energy per volume is k1·u1² + 2·k13·u1·u3 + k33·u3²/2, where k13 and k33 are the elastic constants C₁₃ and C₃₃, and k1 is the coefficient of u1².

For relaxed GaN, q0 is the charge per area of the cation plane and r0 the plane distance divided by the cell height. The polarisation along +z, measured from the ideal tetrahedral structure with ratio 3/4, is q0/(1 + u1)² · (r0/(1 + u3) − 3/4).
-/

open Real

namespace StrainAndPolarisationInAnN

/-- For a layer stretched in the plane by u1, the normal stress, taken as the derivative of the elastic energy per volume with respect to the vertical strain, is zero at the vertical strain −2·k13·u1/k33. -/
theorem normal_stress_zero_at_vertical_strain (u1 k1 k13 k33 : ℝ) (hu1 : 0 < u1) (hk1 : 0 < k1) (hk13 : 0 < k13) (hk33 : 0 < k33) :
    deriv (fun u3 ↦ k1 * u1 ^ 2 + 2 * k13 * u1 * u3 + k33 * u3 ^ 2 / 2) ((-2) * k13 * u1 / k33) = 0 := by
  have hder : HasDerivAt (fun u3 ↦ k1 * u1 ^ 2 + 2 * k13 * u1 * u3 + k33 * u3 ^ 2 / 2) _ ((-2) * k13 * u1 / k33) :=
    (((hasDerivAt_id' _).const_mul (2 * k13 * u1)).const_add (k1 * u1 ^ 2)).fun_add ((((hasDerivAt_id' _).fun_pow 2).const_mul k33).div_const 2)
  rw [hder.deriv]
  grind

/-- At zero strain, the derivative of the polarisation with respect to the in-plane strain, with the vertical strain held at zero, is −2·q0·(r0 − 3/4). -/
theorem polarisation_deriv_in_plane_strain (q0 r0 : ℝ) (hq0 : 0 < q0) (hr0 : 0 < r0) (hne : (1 + 0) ^ 2 ≠ 0) :
    deriv (fun u1 ↦ q0 / (1 + u1) ^ 2 * (r0 / (1 + 0) - 3 / 4)) 0 = (-2) * q0 * (r0 - 3 / 4) := by
  have hder : HasDerivAt (fun u1 ↦ q0 / (1 + u1) ^ 2 * (r0 / (1 + 0) - 3 / 4)) _ 0 :=
    ((hasDerivAt_const _ q0).fun_div (((hasDerivAt_id' _).const_add 1).fun_pow 2) (by positivity)).mul_const (r0 / (1 + 0) - 3 / 4)
  rw [hder.deriv]
  ring

/-- At zero strain, the derivative of the polarisation with respect to the vertical strain, with the in-plane strain held at zero, is −q0·r0. -/
theorem polarisation_deriv_vertical_strain (q0 r0 : ℝ) (hq0 : 0 < q0) (hr0 : 0 < r0) (hne : (1 + 0) ^ 2 ≠ 0) :
    deriv (fun u3 ↦ q0 / (1 + 0) ^ 2 * (r0 / (1 + u3) - 3 / 4)) 0 = (-q0) * r0 := by
  have hder : HasDerivAt (fun u3 ↦ q0 / (1 + 0) ^ 2 * (r0 / (1 + u3) - 3 / 4)) _ 0 :=
    (((hasDerivAt_const _ r0).fun_div ((hasDerivAt_id' _).const_add 1) (by positivity)).sub_const (3 / 4)).const_mul (q0 / (1 + 0) ^ 2)
  rw [hder.deriv]
  ring

end StrainAndPolarisationInAnN
